import Mathlib

/-!
# Slope of the far-infrared lines of a parabolic dot with respect to the confinement curvature

Electrons of charge −e and mass m move in a plane, in the potential ½kr² with k = mω₀², and a perpendicular field B > 0. Their interaction depends only on the differences of their positions. By the generalised Kohn theorem, taken as given here, a uniform oscillating in-plane electric field is absorbed, to first order, at the angular frequencies ω± = Ω ± ωc/2, where ωc = eB/m and Ω = √(ω₀² + ωc²/4). The theorems differentiate these two expressions with respect to k.

The symbol kk is the curvature k, mm is the mass m, and bb is the product eB; all three are positive. Thus kk/mm is ω₀² and bb/(2·mm) is ωc/2. Omm is Ω = √(kk/mm + bb²/(4·mm²)).
-/

open Real

namespace SlopeOfTheFarInfraredLines

/-- At fixed mass and magnetic field, the derivative of the upper frequency ω₊ = Ω + ωc/2 with respect to the curvature k is 1/(2Ωm). -/
theorem upper_line_frequency_deriv_curvature (kk mm bb Omm : ℝ) (hkk : 0 < kk) (hmm : 0 < mm) (hbb : 0 < bb)
    (eOmm : Omm = √(kk / mm + bb ^ 2 / (4 * mm ^ 2))) :
    deriv (fun kk ↦ √(kk / mm + bb ^ 2 / (4 * mm ^ 2)) + bb / (2 * mm)) kk = 1 / (2 * Omm * mm) := by
  subst eOmm
  have hder : HasDerivAt (fun kk ↦ √(kk / mm + bb ^ 2 / (4 * mm ^ 2)) + bb / (2 * mm)) _ kk :=
    ((((hasDerivAt_id' _).div_const mm).add_const (bb ^ 2 / (4 * mm ^ 2))).sqrt (by positivity)).add_const (bb / (2 * mm))
  rw [hder.deriv]
  ring

/-- At fixed mass and magnetic field, the derivative of the lower frequency ω₋ = Ω − ωc/2 with respect to the curvature k is 1/(2Ωm). -/
theorem lower_line_frequency_deriv_curvature (kk mm bb Omm : ℝ) (hkk : 0 < kk) (hmm : 0 < mm) (hbb : 0 < bb)
    (eOmm : Omm = √(kk / mm + bb ^ 2 / (4 * mm ^ 2))) :
    deriv (fun kk ↦ √(kk / mm + bb ^ 2 / (4 * mm ^ 2)) - bb / (2 * mm)) kk = 1 / (2 * Omm * mm) := by
  subst eOmm
  have hder : HasDerivAt (fun kk ↦ √(kk / mm + bb ^ 2 / (4 * mm ^ 2)) - bb / (2 * mm)) _ kk :=
    ((((hasDerivAt_id' _).div_const mm).add_const (bb ^ 2 / (4 * mm ^ 2))).sqrt (by positivity)).sub_const (bb / (2 * mm))
  rw [hder.deriv]
  ring

end SlopeOfTheFarInfraredLines
